import Mathlib

/-!
# Polarisability of a sphere in the charge equilibration model: a trial-charge ratio and a Bessel identity

In the charge equilibration model (Gaussian units), charges minimise the sum of electronegativity, on-site hardness (g), Coulomb and field energies at fixed total charge. Consider a sphere of radius R and site density n in a uniform field along z.

Neutral trial charges p bound the polarisability from below by (pᵀz)²/(pᵀHp), where H is the hardness matrix including Coulomb coupling. For the trial density f = (r/R)ᵐ cos θ, with exponent m, and large R, pᵀz is asymptotic to the dipole moment (4π/3)R⁴/(m+4), and pᵀHp to the Coulomb double integral W[f] = 2(4π/3)²R⁵/((m+4)(2m+5)).

In the continuum version, the potential inside the sphere is proportional to i₁(κr) cos θ, where κ² = 4πn/g and i₁(x) = (x cosh x − sinh x)/x² is a modified spherical Bessel function. The variable x is κr, which equals κR at the surface.
-/

open Real

namespace PolarisabilityOfASphereInThe

/-- For m > 0, the square of the trial density's dipole factor 1/(m+4), divided by its Coulomb factor 2/((m+4)(2m+5)), equals (2m+5)/(2m+8). -/
theorem trial_dipole_squared_over_coulomb_integral (m : ℝ) (hm : 0 < m) :
    (1 / (m + 4)) ^ 2 / (2 / ((m + 4) * (2 * m + 5))) = (2 * m + 5) / (2 * m + 8) := by
  field_simp
  ring

/-- For x > 0, the modified spherical Bessel function i₁(x) = (x cosh x − sinh x)/x² satisfies x i₁′(x) + 2 i₁(x) = sinh x. -/
theorem x_mul_deriv_bessel_i1_add_two_mul_i1_eq_sinh (x : ℝ) (hx : 0 < x) :
    x * deriv (fun x ↦ (x * cosh x - sinh x) / x ^ 2) x + 2 * (x * cosh x - sinh x) / x ^ 2 = sinh x := by
  have hder : HasDerivAt (fun x ↦ (x * cosh x - sinh x) / x ^ 2) _ x :=
    (((hasDerivAt_id' _).fun_mul (hasDerivAt_id' _).cosh).fun_sub (hasDerivAt_id' _).sinh).fun_div ((hasDerivAt_id' _).fun_pow 2) (by positivity)
  rw [hder.deriv]
  field_simp
  ring

end PolarisabilityOfASphereInThe
